import Mathlib

/-!
# Recurrence coefficients of an anisotropic square-lattice band

A square lattice with one orbital per site has hopping t > 0 along x and r·t along y, so r is the anisotropy ratio. Its band E = 2t(cos k_x + r cos k_y) has a symmetric, normalised density of states with moments μ_k = ⟨E^k⟩. The monic orthogonal polynomials of this density obey p_(n+1) = E·p_n − b_n·p_(n−1), and b₂ = μ₄/μ₂ − μ₂.

In the theorems, M2 = μ₂/t² and M4 = μ₄/t⁴ are the dimensionless second and fourth moments, and beta2 = b₂/t² and beta3 = b₃/t² are the dimensionless second and third recurrence coefficients. Their explicit expressions in r enter as hypotheses, together with r > 0. The theorems check algebraic identities among these expressions.
-/

open Real

namespace RecurrenceCoefficientsOfAnAnisotropicSquare

/-- For r > 0 and the moments M2 = 2(1 + r²) and M4 = 6(1 + 4r² + r⁴), the combination M4/M2 − M2 equals beta2 = (1 + 8r² + r⁴)/(1 + r²). -/
theorem second_recurrence_coefficient_from_moments (r M2 M4 beta2 : ℝ) (hr : 0 < r) (eM2 : M2 = 2 * (1 + r ^ 2))
    (eM4 : M4 = 6 * (1 + 4 * r ^ 2 + r ^ 4))
    (ebeta2 : beta2 = (1 + 8 * r ^ 2 + r ^ 4) / (1 + r ^ 2)) :
    M4 / M2 - M2 = beta2 := by
  subst ebeta2 eM4 eM2
  field_simp
  ring

/-- For r > 0, the expression beta3 = (1 + 28r² + 18r⁴ + 28r⁶ + r⁸)/((1 + r²)(1 + 8r² + r⁴)) is unchanged when r is replaced by 1/r, as in an exchange of the lattice axes, and the result is multiplied by r². -/
theorem third_recurrence_coefficient_axis_exchange_symmetry (r beta3 : ℝ) (hr : 0 < r)
    (ebeta3 : beta3 = (1 + 28 * r ^ 2 + 18 * r ^ 4 + 28 * r ^ 6 + r ^ 8) / ((1 + r ^ 2) * (1 + 8 * r ^ 2 + r ^ 4))) :
    r ^ 2 * ((1 + 28 * (1 / r) ^ 2 + 18 * (1 / r) ^ 4 + 28 * (1 / r) ^ 6 + (1 / r) ^ 8) / ((1 + (1 / r) ^ 2) * (1 + 8 * (1 / r) ^ 2 + (1 / r) ^ 4))) = beta3 := by
  subst ebeta3
  field_simp
  ring

end RecurrenceCoefficientsOfAnAnisotropicSquare
